import Mathlib

/-!
# Loss of Trifluoromethyl Radicals to Fluorine Atoms

Behind a plasma, CF₃ radicals recombine with F atoms to CF₄, while H₂ scavenges F atoms to form HF. The gas is well mixed at constant volume, with no exchange or new supply of F or CF₃. The H₂ density is constant, and CF₃ is lost only by recombination with F.

kr is the effective second-order rate constant of recombination, and nu is the rate constant of scavenging times the H₂ density. Fi and Ci0 are the initial number densities of F and CF₃. t is the time since the gas left the plasma, Ct the CF₃ density at time t, and Cv the CF₃ density as the variable on which the F density depends. The time course of CF₃ neglects the loss of F by recombination; the relation between the F and CF₃ densities includes it.
-/

open Real

namespace LossOfTrifluoromethylRadicalsToFluorine

/-- The CF₃ density Ci0·exp(−(kr·Fi/nu)·(1 − exp(−nu·t))) satisfies the rate equation of recombination with F atoms whose density is Fi·exp(−nu·t). -/
theorem cf3_density_satisfies_rate_equation (t kr nu Fi Ci0 Ct : ℝ) (ht : 0 < t) (hkr : 0 < kr) (hnu : 0 < nu) (hFi : 0 < Fi)
    (hCi0 : 0 < Ci0) (eCt : Ct = Ci0 * exp ((-kr) * Fi / nu * (1 - exp ((-nu) * t)))) :
    deriv (fun t ↦ Ci0 * exp ((-kr) * Fi / nu * (1 - exp ((-nu) * t)))) t = (-kr) * Fi * exp ((-nu) * t) * Ct := by
  subst eCt
  have hder : HasDerivAt (fun t ↦ Ci0 * exp ((-kr) * Fi / nu * (1 - exp ((-nu) * t)))) _ t :=
    ((((hasDerivAt_id' _).const_mul (-nu)).exp.const_sub 1).const_mul ((-kr) * Fi / nu)).exp.const_mul Ci0
  rw [hder.deriv]
  field_simp

/-- The F density Fi − (Ci0 − Cv) − (nu/kr)·ln(Ci0/Cv), as a function of the CF₃ density Cv, has the derivative 1 + nu/(kr·Cv) with respect to Cv. -/
theorem deriv_fluorine_density_wrt_cf3_density (kr nu Fi Ci0 Cv : ℝ) (hkr : 0 < kr) (hnu : 0 < nu) (hFi : 0 < Fi) (hCi0 : 0 < Ci0)
    (hCv : 0 < Cv) :
    deriv (fun Cv ↦ Fi - (Ci0 - Cv) - nu / kr * log (Ci0 / Cv)) Cv = 1 + nu / (kr * Cv) := by
  have hder : HasDerivAt (fun Cv ↦ Fi - (Ci0 - Cv) - nu / kr * log (Ci0 / Cv)) _ Cv :=
    (((hasDerivAt_id' _).const_sub Ci0).const_sub Fi).fun_sub ((((hasDerivAt_const _ Ci0).fun_div (hasDerivAt_id' _) (by positivity)).log (by positivity)).const_mul (nu / kr))
  rw [hder.deriv]
  field_simp
  ring

end LossOfTrifluoromethylRadicalsToFluorine
